import Mathlib

/-!
# Phosphorus trapping at a saturable silicon interface

A silicon-on-insulator film shares a fixed phosphorus dose with one active interface and is annealed to equilibrium. The dissolved phosphorus is dilute. The trap sites are identical and independent, and each holds at most one atom. Standard free energies do not depend on the dose.

Per unit area, ss is the density of trap sites, iso the trapped dose, and Qc the total dose belonging to the dissolved concentration cc next to the interface. kk is the dissolved concentration at which half the sites are filled. dd is the effective depth, the dissolved dose per area divided by cc. c2 and iso2 are the dissolved concentration and trapped dose of a second film with the same ss and kk. For a given total dose qq, bb = qq + ss + kk·dd, and disc is the discriminant of G² − bb·G + qq·ss = 0, the equation for the trapped dose G.
-/

open Real

namespace PhosphorusTrappingAtASaturableSilicon

/-- The trapped dose given by the saturable isotherm, together with the dose balance, satisfies a quadratic equation whose coefficients contain only the total dose, the site density and the product of half-filling concentration and effective depth. -/
theorem trapped_dose_satisfies_quadratic (ss kk dd cc iso Qc : ℝ) (hss : 0 < ss) (hkk : 0 < kk) (hdd : 0 < dd) (hcc : 0 < cc)
    (eiso : iso = ss * cc / (kk + cc)) (eQc : Qc = iso + cc * dd) :
    iso ^ 2 + Qc * ss = (Qc + ss + kk * dd) * iso := by
  subst eQc eiso
  field_simp
  ring

/-- The discriminant of the quadratic for the trapped dose equals the square of (ss + kk·dd − qq) plus four times the product of qq, kk and dd. -/
theorem discriminant_eq_square_add_product (ss kk qq dd bb disc : ℝ) (hss : 0 < ss) (hkk : 0 < kk) (hqq : 0 < qq) (hdd : 0 < dd)
    (ebb : bb = qq + ss + kk * dd) (edisc : disc = bb ^ 2 - 4 * qq * ss) :
    disc = (ss + kk * dd - qq) ^ 2 + 4 * qq * kk * dd := by
  subst edisc ebb
  ring

/-- The trapped fraction of the total dose equals the site density divided by the sum of the site density, the product kk·dd and the dissolved dose cc·dd. -/
theorem trapped_fraction_of_total_dose (ss kk dd cc iso Qc : ℝ) (hss : 0 < ss) (hkk : 0 < kk) (hdd : 0 < dd) (hcc : 0 < cc)
    (eiso : iso = ss * cc / (kk + cc)) (eQc : Qc = iso + cc * dd) :
    iso / Qc = ss / (ss + kk * dd + cc * dd) := by
  subst eQc eiso
  field_simp
  ring

/-- For two films with the same site density and half-filling concentration, the difference in their ratios of dissolved concentration to trapped dose, times the site density, equals the difference in their dissolved concentrations. -/
theorem site_density_relation_from_two_films (ss kk cc c2 iso iso2 : ℝ) (hss : 0 < ss) (hkk : 0 < kk) (hcc : 0 < cc) (hc2 : 0 < c2)
    (eiso : iso = ss * cc / (kk + cc)) (eiso2 : iso2 = ss * c2 / (kk + c2)) :
    (c2 / iso2 - cc / iso) * ss = c2 - cc := by
  subst eiso2 eiso
  field_simp
  ring

/-- The half-filling concentration equals the site density times the ratio of dissolved concentration to trapped dose, minus the dissolved concentration. -/
theorem half_filling_concentration_from_one_film (ss kk cc iso : ℝ) (hss : 0 < ss) (hkk : 0 < kk) (hcc : 0 < cc)
    (eiso : iso = ss * cc / (kk + cc)) :
    ss * cc / iso - cc = kk := by
  subst eiso
  field_simp
  ring

end PhosphorusTrappingAtASaturableSilicon
